import Mathlib

/-!
# Thermoelectric cooling with a graded Seebeck coefficient

A thermoelectric leg of length L has its hot end at temperature T_h and takes up no heat at its cold end. Its thermal conductivity κ and power factor A = α²/ρ (ρ is the resistivity) are constant, and Z = A/κ. The Seebeck coefficient α may vary along the leg between α₀ and α_L. Temperatures are treated to leading order in ZT_h.

Here a = α/α₀, r = α_L/α₀, and j = Jα₀L/(AT_h), with J the current density from cold to hot end. The distances from the cold and the hot end, divided by L, are x and u = 1 − x. The best profile at given j is a = 1/(2ju), limited to the range from 1 to r. At j = 1 its mean is N = 1 + (ln r)/2. With its ends exchanged, this leg cools less than a uniform one if N² + N < 2r.
-/

open Real

namespace ThermoelectricCoolingWithAGradedSeebeck

/-- The local contribution ja − j²ua² to the temperature difference, in units of ZT_h², equals 1/(4u) minus u times the square of ja − 1/(2u). -/
theorem local_cooling_complete_square (j a u : ℝ) (hj : 0 < j) (ha : 0 < a) (hu : 0 < u) :
    j * a - j ^ 2 * u * a ^ 2 = 1 / (4 * u) - u * (j * a - 1 / (2 * u)) ^ 2 := by
  field_simp
  ring

/-- With the integrals over the leg of a, 1 + (ln r)/(2j), and of ua², 1/2 + (ln r)/(4j²), which belong to the best profile at j ≥ 1/2, the temperature difference in units of ZT_h² is 1/2 + (ln r)/4 − (j − 1)²/2. -/
theorem temperature_difference_as_parabola_in_current (r j : ℝ) (hr : 0 < r) (hj : 0 < j) :
    j * (1 + log r / (2 * j)) - j ^ 2 * (1 / 2 + log r / (4 * j ^ 2)) = 1 / 2 + log r / 4 - (j - 1) ^ 2 / 2 := by
  field_simp
  ring

/-- In the section with α = α_L at j = 1, the Peltier term r, less the Joule heat r/2 from the colder sections and r²(1/(2r) − u) from this section up to u, gives the temperature gradient r²u in units of ZT_h²/L. -/
theorem temperature_gradient_in_hot_end_section (r u : ℝ) (hr : 0 < r) (hu : 0 < u) :
    r - r / 2 - r ^ 2 * (1 / (2 * r) - u) = r ^ 2 * u := by
  field_simp
  ring

/-- For the graded profile a = 1/(2(1 − x)) at j = 1, the derivative of a with respect to x, which measures the heat absorbed through the grading, is twice the Joule heat term a². -/
theorem graded_seebeck_slope_eq_twice_square (x : ℝ) (hx : 0 < x) (hne : 2 * (1 - x) ≠ 0) :
    deriv (fun x ↦ 1 / (2 * (1 - x))) x = 2 * (1 / (2 * (1 - x))) ^ 2 := by
  have hder : HasDerivAt (fun x ↦ 1 / (2 * (1 - x))) _ x :=
    (hasDerivAt_const _ 1).fun_div (((hasDerivAt_id' _).const_sub 1).const_mul 2) hne
  rw [hder.deriv]
  field_simp
  ring

/-- The derivative of N² + N with respect to r, where N = 1 + (ln r)/2, is (3 + ln r)/(2r). -/
theorem deriv_of_reversed_leg_criterion (r : ℝ) (hr : 0 < r) :
    deriv (fun r ↦ (1 + log r / 2) ^ 2 + 1 + log r / 2) r = (3 + log r) / (2 * r) := by
  have hder : HasDerivAt (fun r ↦ (1 + log r / 2) ^ 2 + 1 + log r / 2) _ r :=
    ((((((hasDerivAt_id' _).log (by positivity)).div_const 2).const_add 1).fun_pow 2).add_const 1).fun_add (((hasDerivAt_id' _).log (by positivity)).div_const 2)
  rw [hder.deriv]
  ring

end ThermoelectricCoolingWithAGradedSeebeck
